import Mathlib

/-!
# Reflection and index contrast in a Bragg mirror

A Bragg mirror consists of alternating flat, uniform, isotropic, non-magnetic, loss-free layers with a high and a low refractive index. A plane wave meets it at normal incidence.

In the theorem on the reflection amplitude, g is the refractive index in front of a boundary and a the index behind it. The reflection amplitude of this boundary alone is fr = (g − a)/(g + a). The symbol v is the ratio of backward to forward electric-field amplitude just behind the boundary, here taken as real and positive.

In the theorem on the index contrast, a is the refractive index of the high-index layers and b that of the low-index layers. The index contrast is (a − b)/(a + b).
-/

open Real

namespace ReflectionAndIndexContrastInA

/-- If the relative admittance just behind a boundary is y = a(1 − v)/(1 + v), the total reflection amplitude (g − y)/(g + y) equals (fr + v)/(1 + fr·v). -/
theorem reflection_amplitude_with_backward_wave (a g v fr : ℝ) (ha : 0 < a) (hg : 0 < g) (hv : 0 < v)
    (hne : g + a * (1 - v) / (1 + v) ≠ 0) (hne1 : 1 + fr * v ≠ 0)
    (efr : fr = (g - a) / (g + a)) :
    (g - a * (1 - v) / (1 + v)) / (g + a * (1 - v) / (1 + v)) = (fr + v) / (1 + fr * v) := by
  subst efr
  field_simp
  ring

/-- One minus the ratio 4ab/(a + b)² of the two layer indices equals the square of the index contrast. -/
theorem one_sub_index_product_ratio_eq_contrast_sq (a b : ℝ) (ha : 0 < a) (hb : 0 < b) :
    1 - 4 * a * b / (a + b) ^ 2 = ((a - b) / (a + b)) ^ 2 := by
  field_simp
  ring

end ReflectionAndIndexContrastInA
